import Mathlib

/-!
# Charge sharing and capacitor tolerance in a multi-row DRAM majority

A floating DRAM bitline of capacitance Cbl, precharged to Us (half the supply), shares charge with cells storing ones (2·Us), zeros (ground) or neutral levels (Us). Charge is conserved; the signal's sign gives the output. For three cells, C1, C2, C3 are the capacitances, Vp the fixed plate potential, and dVs the signal (final voltage minus Us). Cell capacitances lie within C₀(1 ± x), and bb = Cbl/C₀. NN counts non-neutral cells (2·mh + 1 when odd), nn neutral cells. When shifted, precharge and sensing reference are Us·(1 + mu). A, B, Z are the total capacitances, in units of C₀, of cells agreeing with the wanted output, dissenting, and neutral; ff is the signal toward that output divided by Us. gg is the smallest lead of agreeing over dissenting cells among all data patterns, and Mrel the worst-case ff.
-/

open Real

namespace ChargeSharingAndCapacitorToleranceIn

/-- With ones in cells 1 and 2 and a zero in cell 3, the signal dVs = Us·(C1 + C2 − C3)/(Cbl + C1 + C2 + C3) makes the total charge at the common voltage Us + dVs equal to the initial charge. -/
theorem three_cell_signal_conserves_charge (Us Cbl C1 C2 C3 Vp dVs : ℝ) (hUs : 0 < Us) (hCbl : 0 < Cbl) (hC1 : 0 < C1)
    (hC2 : 0 < C2) (hC3 : 0 < C3) (hVp : 0 < Vp)
    (edVs : dVs = Us * (C1 + C2 - C3) / (Cbl + C1 + C2 + C3)) :
    Cbl * (Us + dVs) + (C1 + C2 + C3) * (Us + dVs - Vp) = Cbl * Us + (C1 + C2) * (2 * Us - Vp) - C3 * Vp := by
  subst edVs
  field_simp
  ring

/-- With mh + 1 agreeing cells of capacitance C₀(1 − x) and mh dissenting cells of capacitance C₀(1 + x), the agreeing capacitance minus the dissenting capacitance is 1 − (2·mh + 1)·x in units of C₀. -/
theorem vote_of_narrowest_majority_at_tolerance_corner (mh x : ℝ) (hmh : 0 < mh) (hx : 0 < x) :
    (mh + 1) * (1 - x) - mh * (1 + x) = 1 - (2 * mh + 1) * x := by
  ring

/-- At the tolerance x = 1/(2·mh + 1), the ratio (1 + x)/(1 − x) of the largest to the smallest cell capacitance equals (mh + 1)/mh. -/
theorem capacitance_ratio_at_tolerance_limit (mh : ℝ) (hmh : 0 < mh) (hne : 1 - 1 / (2 * mh + 1) ≠ 0) :
    (1 + 1 / (2 * mh + 1)) / (1 - 1 / (2 * mh + 1)) = (mh + 1) / mh := by
  field_simp
  ring

/-- With the precharge shifted to Us·(1 + mu), mh + 1 ones that each contribute (1 − x)(1 − mu) and mh zeros that each contribute −(1 + x)(1 + mu) give the total vote 1 − (2·mh + 1)·mu − (2·mh + 1 − mu)·x. -/
theorem vote_with_shifted_precharge (mh x mu : ℝ) (hmh : 0 < mh) (hx : 0 < x) (hmu : 0 < mu) :
    (mh + 1) * (1 - x) * (1 - mu) - mh * (1 + x) * (1 + mu) = 1 - (2 * mh + 1) * mu - (2 * mh + 1 - mu) * x := by
  ring

/-- The expression (1 − NN·mu)/(NN − mu) for the tolerance limit with shifted precharge equals the midpoint value 1/NN minus mu·(NN² − 1)/(NN·(NN − mu)). -/
theorem shifted_limit_eq_midpoint_limit_minus_correction (NN mu : ℝ) (hNN : 0 < NN) (hmu : 0 < mu) (hne : NN - mu ≠ 0) (hne1 : NN * (NN - mu) ≠ 0) :
    (1 - NN * mu) / (NN - mu) = 1 / NN - mu * (NN ^ 2 - 1) / (NN * (NN - mu)) := by
  field_simp
  ring

/-- The derivative of the relative signal (A − B)/(bb + A + B + Z) with respect to the agreeing capacitance A is (bb + 2B + Z)/(bb + A + B + Z)². -/
theorem signal_deriv_agreeing_capacitance (bb A B Z : ℝ) (hbb : 0 < bb) (hA : 0 < A) (hB : 0 < B) (hZ : 0 < Z) :
    deriv (fun A ↦ (A - B) / (bb + A + B + Z)) A = (bb + 2 * B + Z) / (bb + A + B + Z) ^ 2 := by
  have hder : HasDerivAt (fun A ↦ (A - B) / (bb + A + B + Z)) _ A :=
    ((hasDerivAt_id' _).sub_const B).fun_div ((((hasDerivAt_id' _).const_add bb).add_const B).add_const Z) (by positivity)
  rw [hder.deriv]
  ring

/-- The derivative of the relative signal ff with respect to the agreeing capacitance A equals 1 − ff divided by the total capacitance bb + A + B + Z. -/
theorem signal_deriv_agreeing_capacitance_in_terms_of_signal (bb A B Z ff : ℝ) (hbb : 0 < bb) (hA : 0 < A) (hB : 0 < B) (hZ : 0 < Z)
    (eff : ff = (A - B) / (bb + A + B + Z)) :
    deriv (fun A ↦ (A - B) / (bb + A + B + Z)) A = (1 - ff) / (bb + A + B + Z) := by
  subst eff
  have hder : HasDerivAt (fun A ↦ (A - B) / (bb + A + B + Z)) _ A :=
    ((hasDerivAt_id' _).sub_const B).fun_div ((((hasDerivAt_id' _).const_add bb).add_const B).add_const Z) (by positivity)
  rw [hder.deriv]
  field_simp

/-- The derivative of the relative signal (A − B)/(bb + A + B + Z) with respect to the dissenting capacitance B is −(bb + 2A + Z)/(bb + A + B + Z)². -/
theorem signal_deriv_dissenting_capacitance (bb A B Z : ℝ) (hbb : 0 < bb) (hA : 0 < A) (hB : 0 < B) (hZ : 0 < Z) :
    deriv (fun B ↦ (A - B) / (bb + A + B + Z)) B = (-(bb + 2 * A + Z)) / (bb + A + B + Z) ^ 2 := by
  have hder : HasDerivAt (fun B ↦ (A - B) / (bb + A + B + Z)) _ B :=
    ((hasDerivAt_id' _).const_sub A).fun_div (((hasDerivAt_id' _).const_add (bb + A)).add_const Z) (by positivity)
  rw [hder.deriv]
  ring

/-- The derivative of the relative signal ff with respect to the dissenting capacitance B equals −(1 + ff) divided by the total capacitance bb + A + B + Z. -/
theorem signal_deriv_dissenting_capacitance_in_terms_of_signal (bb A B Z ff : ℝ) (hbb : 0 < bb) (hA : 0 < A) (hB : 0 < B) (hZ : 0 < Z)
    (eff : ff = (A - B) / (bb + A + B + Z)) :
    deriv (fun B ↦ (A - B) / (bb + A + B + Z)) B = (-(1 + ff)) / (bb + A + B + Z) := by
  subst eff
  have hder : HasDerivAt (fun B ↦ (A - B) / (bb + A + B + Z)) _ B :=
    ((hasDerivAt_id' _).const_sub A).fun_div (((hasDerivAt_id' _).const_add (bb + A)).add_const Z) (by positivity)
  rw [hder.deriv]
  field_simp
  ring

/-- The derivative of the relative signal (A − B)/(bb + A + B + Z) with respect to the neutral capacitance Z is −(A − B)/(bb + A + B + Z)². -/
theorem signal_deriv_neutral_capacitance (bb A B Z : ℝ) (hbb : 0 < bb) (hA : 0 < A) (hB : 0 < B) (hZ : 0 < Z) :
    deriv (fun Z ↦ (A - B) / (bb + A + B + Z)) Z = (-(A - B)) / (bb + A + B + Z) ^ 2 := by
  have hder : HasDerivAt (fun Z ↦ (A - B) / (bb + A + B + Z)) _ Z :=
    (hasDerivAt_const _ (A - B)).fun_div ((hasDerivAt_id' _).const_add (bb + A + B)) (by positivity)
  rw [hder.deriv]
  ring

/-- The derivative of the relative signal ff with respect to the neutral capacitance Z equals −ff divided by the total capacitance bb + A + B + Z. -/
theorem signal_deriv_neutral_capacitance_in_terms_of_signal (bb A B Z ff : ℝ) (hbb : 0 < bb) (hA : 0 < A) (hB : 0 < B) (hZ : 0 < Z)
    (eff : ff = (A - B) / (bb + A + B + Z)) :
    deriv (fun Z ↦ (A - B) / (bb + A + B + Z)) Z = (-ff) / (bb + A + B + Z) := by
  subst eff
  have hder : HasDerivAt (fun Z ↦ (A - B) / (bb + A + B + Z)) _ Z :=
    (hasDerivAt_const _ (A - B)).fun_div ((hasDerivAt_id' _).const_add (bb + A + B)) (by positivity)
  rw [hder.deriv]
  field_simp
  ring

/-- With (NN + gg)/2 agreeing cells of capacitance C₀(1 − x), and (NN − gg)/2 dissenting and nn neutral cells of capacitance C₀(1 + x), the relative signal equals Mrel = (gg − NN·x)/(bb + NN + nn − (gg − nn)·x). -/
theorem relative_signal_at_tolerance_corner (NN gg nn bb x Mrel : ℝ) (hNN : 0 < NN) (hgg : 0 < gg) (hnn : 0 < nn) (hbb : 0 < bb)
    (hx : 0 < x) (hne : bb + NN + nn - (gg - nn) * x ≠ 0)
    (hne1 : bb + (NN + gg) * (1 - x) / 2 + (NN - gg) * (1 + x) / 2 + nn * (1 + x) ≠ 0)
    (eMrel : Mrel = (gg - NN * x) / (bb + NN + nn - (gg - nn) * x)) :
    ((NN + gg) * (1 - x) / 2 - (NN - gg) * (1 + x) / 2) / (bb + (NN + gg) * (1 - x) / 2 + (NN - gg) * (1 + x) / 2 + nn * (1 + x)) = Mrel := by
  subst eMrel
  ring

end ChargeSharingAndCapacitorToleranceIn
